import Mathlib

/-!
# Doubled vias with a shared failure cause: parallel rule and wrong series count

A connection on a die consists of one via or two parallel vias; one conducting via suffices. A shared cause, with probability s, opens every via of the connection. Each via can also be opened by its own individual cause, with probability q. All causes are independent, and adding a via leaves s and q unchanged. The symbol u is the sum s+q and v is its shared fraction, so s = v·u and q = (1−v)·u.

A single via fails with probability s+(1−s)q, a doubled connection with probability s+(1−s)q² (the parallel rule). The wrong series rule requires both vias to conduct and gives the failure probability 1−(1−s)(1−q)². The gain is the single-via failure probability divided by that of the doubled connection. The common-cause ceiling is the single-via failure probability divided by s. The theorems are algebraic identities for these expressions.
-/

open Real

namespace DoubledViasWithASharedFailure

/-- The failure probability of a single via, one minus the probability that neither the shared nor the individual cause occurs, equals u − v(1−v)u². -/
theorem single_via_failure_probability (u v : ℝ) (hu : 0 < u) (hv : 0 < v) :
    1 - (1 - v * u) * (1 - (1 - v) * u) = u - v * (1 - v) * u ^ 2 := by
  ring

/-- The failure probability that the wrong series rule gives a doubled connection, minus that of a single via, equals (1−s)q(1−q). -/
theorem series_rule_excess_over_single_via (s q : ℝ) (hs : 0 < s) (hq : 0 < q) :
    1 - (1 - s) * (1 - q) ^ 2 - (s + (1 - s) * q) = (1 - s) * q * (1 - q) := by
  ring

/-- With the shared fraction set to zero, the wrong series rule gives a pair the survival probability (1−u)², that of two independent vias in series. -/
theorem series_rule_survival_without_shared_cause (u : ℝ) (hu : 0 < u) :
    (1 - 0 * u) * (1 - (1 - 0) * u) ^ 2 = (1 - u) ^ 2 := by
  ring

/-- The probabilities of the four states of a via pair add up to 1: the shared cause occurs, or it does not and both vias conduct, exactly one is open, or both are open. -/
theorem pair_state_probabilities_sum_to_one (s q : ℝ) (hs : 0 < s) (hq : 0 < q) :
    s + (1 - s) * (1 - q) ^ 2 + 2 * (1 - s) * q * (1 - q) + (1 - s) * q ^ 2 = 1 := by
  ring

/-- Written in terms of u and v, the parallel-rule failure probability s + (1−s)q² of a doubled connection equals vu + (1−v)²u²(1−vu). -/
theorem doubled_via_failure_probability (u v : ℝ) (hu : 0 < u) (hv : 0 < v) :
    v * u + (1 - v * u) * ((1 - v) * u) ^ 2 = v * u + (1 - v) ^ 2 * u ^ 2 * (1 - v * u) := by
  ring

/-- The common-cause ceiling, the single-via failure probability divided by the shared-cause probability vu, equals 1/v − (1−v)u. -/
theorem common_cause_ceiling_formula (u v : ℝ) (hu : 0 < u) (hv : 0 < v) :
    (1 - (1 - v * u) * (1 - (1 - v) * u)) / (v * u) = 1 / v - (1 - v) * u := by
  field_simp
  ring

/-- For nonzero denominators, the gain of a doubled connection equals the common-cause ceiling 1/v − (1−v)u divided by 1 + r, where r = (1−v)²(1−vu)u/v. -/
theorem doubled_via_gain_eq_ceiling_div_one_add_ratio (u v : ℝ) (hu : 0 < u) (hv : 0 < v) (hne : v * u + (1 - v) ^ 2 * u ^ 2 * (1 - v * u) ≠ 0)
    (hne1 : 1 + (1 - v) ^ 2 * (1 - v * u) * u / v ≠ 0) :
    (u - v * (1 - v) * u ^ 2) / (v * u + (1 - v) ^ 2 * u ^ 2 * (1 - v * u)) = (1 / v - (1 - v) * u) / (1 + (1 - v) ^ 2 * (1 - v * u) * u / v) := by
  field_simp

/-- The wrong series-rule failure probability minus the parallel-rule one equals 2(1−s)q(1−q), the probability that the shared cause is absent and exactly one via is open. -/
theorem series_rule_error_eq_one_via_open_probability (s q : ℝ) (hs : 0 < s) (hq : 0 < q) :
    1 - (1 - s) * (1 - q) ^ 2 - (s + (1 - s) * q ^ 2) = 2 * (1 - s) * q * (1 - q) := by
  ring

/-- The wrong series-rule failure probability minus the single-via one equals the single-via failure probability minus the parallel-rule one. The two rules thus give changes on doubling of equal magnitude and opposite sign. -/
theorem series_rule_reverses_sign_of_doubling_effect (s q : ℝ) (hs : 0 < s) (hq : 0 < q) :
    1 - (1 - s) * (1 - q) ^ 2 - (s + (1 - s) * q) = s + (1 - s) * q - (s + (1 - s) * q ^ 2) := by
  ring

end DoubledViasWithASharedFailure
